import Mathlib

/-!
# Phonon Occupation and the Frequency Shift from an Electron–Hole Pair

Electrons and phonons in a crystal shift each other's energies. For a harmonic phonon mode in thermal equilibrium, om is the phonon quantum ħω and tau is the thermal energy k_BT; the mean phonon number is 1/(exp(om/tau) − 1).

The model crystal is a ring of nn cells, each with an atom A and an atom B, at site energies +dd and −dd. Springs join nearest neighbours, and the magnitude of the hopping between them falls by gg per unit of bond stretch. A fraction p of an electron is lifted from the lower to the upper band edge. In the optical mode all A atoms move against all B atoms; mm is the reduced mass of A and B, and kk is the effective spring constant per bond at p = 0, with the softening by the filled band included.
-/

open Real

namespace PhononOccupationAndTheFrequencyShift

/-- The phonon quantum times the derivative of the mean phonon number with respect to k_BT, at fixed frequency, equals y²eʸ/(eʸ − 1)², where y = ħω/k_BT. -/
theorem phonon_quantum_mul_deriv_mean_phonon_number (om tau : ℝ) (hom : 0 < om) (htau : 0 < tau) (hne : exp (om / tau) - 1 ≠ 0)
    (hne1 : (exp (om / tau) - 1) ^ 2 ≠ 0) :
    om * deriv (fun tau ↦ 1 / (exp (om / tau) - 1)) tau = (om / tau) ^ 2 * exp (om / tau) / (exp (om / tau) - 1) ^ 2 := by
  have hder : HasDerivAt (fun tau ↦ 1 / (exp (om / tau) - 1)) _ tau :=
    (hasDerivAt_const _ 1).fun_div (((hasDerivAt_const _ om).fun_div (hasDerivAt_id' _) (by positivity)).exp.sub_const 1) hne
  rw [hder.deriv]
  ring

/-- The optical-mode frequency ω = √(2(kk + 4·p·gg²/(nn·dd))/mm) changes with the excited fraction p at the rate 4·gg²/(nn·mm·dd·ω). -/
theorem deriv_optical_frequency_wrt_excited_fraction (p kk gg dd nn mm : ℝ) (hp : 0 < p) (hkk : 0 < kk) (hgg : 0 < gg) (hdd : 0 < dd)
    (hnn : 0 < nn) (hmm : 0 < mm) :
    deriv (fun p ↦ √(2 * (kk + 4 * p * gg ^ 2 / (nn * dd)) / mm)) p = 4 * gg ^ 2 / (nn * mm * dd * √(2 * (kk + 4 * p * gg ^ 2 / (nn * dd)) / mm)) := by
  have hder : HasDerivAt (fun p ↦ √(2 * (kk + 4 * p * gg ^ 2 / (nn * dd)) / mm)) _ p :=
    (((((((hasDerivAt_id' _).const_mul 4).mul_const (gg ^ 2)).div_const (nn * dd)).const_add kk).const_mul 2).div_const mm).sqrt (by positivity)
  rw [hder.deriv]
  ring

end PhononOccupationAndTheFrequencyShift
